import Mathlib

/-!
# Two bonded elastic layers in compression: effective and confined modulus

A laterally unbounded pad of two bonded layers is fixed to a rigid platen and loaded by a uniform pressure on top. The layers are homogeneous, isotropic and linearly elastic, strains are small, and displacements depend on height alone, so lateral strains vanish. A layer with Young's modulus E and Poisson's ratio nu then has the confined modulus M = E(1 − nu)/[(1 + nu)(1 − 2·nu)], the ratio of vertical stress to vertical strain. The layers have thicknesses ha and hb and confined moduli Ma and Mb. Both carry the same vertical stress and add like springs in series: the stack's effective modulus is (ha + hb)/(ha/Ma + hb/Mb), and layer a takes the share (ha/Ma)/(ha/Ma + hb/Mb) of the total compression. The theorems take these expressions as given; log is the natural logarithm.
-/

open Real

namespace TwoBondedElasticLayersInCompression

/-- For positive thicknesses and confined moduli, Ma times the derivative of the logarithm of the effective modulus with respect to Ma, at fixed ha, hb and Mb, equals layer a's share of the total compression. -/
theorem log_sensitivity_of_effective_modulus_eq_compression_share (ha hb Ma Mb : ℝ) (hha : 0 < ha) (hhb : 0 < hb) (hMa : 0 < Ma) (hMb : 0 < Mb) :
    Ma * deriv (fun Ma ↦ log ((ha + hb) / (ha / Ma + hb / Mb))) Ma = ha / Ma / (ha / Ma + hb / Mb) := by
  have hder : HasDerivAt (fun Ma ↦ log ((ha + hb) / (ha / Ma + hb / Mb))) _ Ma :=
    ((hasDerivAt_const _ (ha + hb)).fun_div (((hasDerivAt_const _ ha).fun_div (hasDerivAt_id' _) (by positivity)).add_const (hb / Mb)) (by positivity)).log (by positivity)
  rw [hder.deriv]
  field_simp
  ring

/-- For nu > 0 with (1 + nu)(1 − 2·nu) ≠ 0, the ratio of confined modulus to Young's modulus, (1 − nu)/[(1 + nu)(1 − 2·nu)], equals 1 + 2·nu²/[(1 + nu)(1 − 2·nu)]. -/
theorem confined_to_young_modulus_ratio_eq_one_add_poisson_term (nu : ℝ) (hnu : 0 < nu) (hne : (1 + nu) * (1 - 2 * nu) ≠ 0) :
    (1 - nu) / ((1 + nu) * (1 - 2 * nu)) = 1 + 2 * nu ^ 2 / ((1 + nu) * (1 - 2 * nu)) := by
  grind

end TwoBondedElasticLayersInCompression
